import Mathlib

/-!
# Focus and dose errors from the widths of twin features in lithography

A printed feature with best focus f₀ is assumed to have the width Cw + a·e + b·(f − f₀)². Here Cw is the width at nominal dose and best focus, e the fractional dose error, a the dose sensitivity, b the focus curvature, and f the position of the resist plane, counted along the light's direction. Twin features share Cw, a, b, e and f. The origin of f lies midway between their best foci, which are +d for feature 1 (width W1) and −d for feature 2 (width W2). For imperfect twins, Cw, a and b are averages over the pair, and dC, da and db are the corresponding finite differences, feature 2 minus feature 1. Widths are free of noise. The theorems take a, d and Cw positive, and 4·b·d nonzero where they divide by it.
-/

open Real

namespace FocusAndDoseErrorsFromThe

/-- For twin features, the width difference W2 − W1 divided by 4·b·d equals the focus error f, whatever the dose error. -/
theorem width_difference_gives_focus_error (f e b a d Cw W1 W2 : ℝ) (ha : 0 < a) (hd : 0 < d) (hCw : 0 < Cw) (hne : 4 * b * d ≠ 0)
    (eW1 : W1 = Cw + a * e + b * (f - d) ^ 2) (eW2 : W2 = Cw + a * e + b * (f + d) ^ 2) :
    (W2 - W1) / (4 * b * d) = f := by
  subst eW2 eW1
  grind

/-- The mean of the two twin widths is Cw + a·e + b·(f² + d²). -/
theorem mean_width_of_twins (f e b a d Cw W1 W2 : ℝ) (ha : 0 < a) (hd : 0 < d) (hCw : 0 < Cw)
    (eW1 : W1 = Cw + a * e + b * (f - d) ^ 2) (eW2 : W2 = Cw + a * e + b * (f + d) ^ 2) :
    (W1 + W2) / 2 = Cw + a * e + b * (f ^ 2 + d ^ 2) := by
  subst eW2 eW1
  ring

/-- Subtracting Cw + b·(F² + d²) from the mean twin width, where F = (W2 − W1)/(4·b·d) is the focus estimate, and dividing by a gives the dose error e. -/
theorem mean_width_and_focus_estimate_give_dose_error (f e b a d Cw W1 W2 : ℝ) (ha : 0 < a) (hd : 0 < d) (hCw : 0 < Cw) (hne : 4 * b * d ≠ 0)
    (eW1 : W1 = Cw + a * e + b * (f - d) ^ 2) (eW2 : W2 = Cw + a * e + b * (f + d) ^ 2) :
    ((W1 + W2) / 2 - Cw - b * (((W2 - W1) / (4 * b * d)) ^ 2 + d ^ 2)) / a = e := by
  subst eW2 eW1
  grind

/-- For twins whose coefficients differ by dC, da and db, the focus estimate (the width of feature 2 minus that of feature 1, divided by 4·b·d) departs from f by (dC + da·e + db·(f² + d²))/(4·b·d). -/
theorem focus_estimate_error_for_imperfect_twins (f e b dC da db a d Cw : ℝ) (ha : 0 < a) (hd : 0 < d) (hCw : 0 < Cw)
    (hne : 4 * b * d ≠ 0) :
    (Cw + dC / 2 + (a + da / 2) * e + (b + db / 2) * (f + d) ^ 2 - (Cw - dC / 2 + (a - da / 2) * e + (b - db / 2) * (f - d) ^ 2)) / (4 * b * d) - f = (dC + da * e + db * (f ^ 2 + d ^ 2)) / (4 * b * d) := by
  grind

end FocusAndDoseErrorsFromThe
